import Mathlib

/-!
# Triple-dipole dispersion energy of three atoms: two steps toward the retarded interaction

Three neutral, non-overlapping atoms in spherically symmetric ground states couple to the quantized vacuum field in the electric-dipole approximation. Their lowest-order three-body energy is an integral over imaginary frequency iu of three polarizabilities times the trace of three field propagators, one per side of their triangle.

Each propagator is built from spatial derivatives of exp(−kap·r)/r, where r is the distance between two atoms, kap = u/c, and c is the speed of light. It equals −exp(−x)(pp·I − qq·nn)/r³, with x = kap·r, pp = 1+x+x², qq = 3+3x+x², I the unit matrix and nn the projector along the side. For an equilateral triangle, all sides share the same x, and Weq stands for the trace of the product of the three matrices pp·I − qq·nn.
-/

open Real

namespace TripleDipoleDispersionEnergyOfThree

/-- For positive r and kap, the derivative of exp(−kap·r)/r with respect to r is −(1 + kap·r)·exp(−kap·r)/r². -/
theorem radial_derivative_of_screened_coulomb_function (r kap : ℝ) (hr : 0 < r) (hkap : 0 < kap) :
    deriv (fun r ↦ exp ((-kap) * r) / r) r = (-(1 + kap * r)) * exp ((-kap) * r) / r ^ 2 := by
  have hder : HasDerivAt (fun r ↦ exp ((-kap) * r) / r) _ r :=
    ((hasDerivAt_id' _).const_mul (-kap)).exp.fun_div (hasDerivAt_id' _) (by positivity)
  rw [hder.deriv]
  ring

/-- For x > 0, with pp = 1 + x + x² and qq = 3 + 3x + x², the equilateral-triangle trace expression 3pp³ − 3pp²·qq + (3/4)pp·qq² + qq³/8 equals the polynomial Weq = (33 + 99x + 120x² + 75x³ + 24x⁴ + 3x⁵ + 7x⁶)/8. -/
theorem equilateral_trace_polynomial_expansion (x Weq pp qq : ℝ) (hx : 0 < x)
    (eWeq : Weq = (33 + 99 * x + 120 * x ^ 2 + 75 * x ^ 3 + 24 * x ^ 4 + 3 * x ^ 5 + 7 * x ^ 6) / 8)
    (epp : pp = 1 + x + x ^ 2) (eqq : qq = 3 + 3 * x + x ^ 2) :
    3 * pp ^ 3 - 3 * pp ^ 2 * qq + 3 / 4 * pp * qq ^ 2 + qq ^ 3 / 8 = Weq := by
  subst eqq epp eWeq
  ring

end TripleDipoleDispersionEnergyOfThree
